import Mathlib

/-!
# Edge correction to the area-ratio criterion for a galvanic etch stop

A noble metal strip is shorted to a silicon window of width bb in an alkaline etchant. The silicon's passivation peak current density is jj. Oxygen reduction on the metal is limited by steady diffusion across a still layer of thickness d; other surfaces are inert. Q = nFDc_b is the product of electrons per molecule, Faraday constant, diffusion coefficient and bulk oxygen concentration. Extended metal carries current density Q/d, so assuming uniform current, passivation requires a metal-to-silicon area ratio above R₀ = jj/(Q/d).

At distance ξ inward from a wide strip's edge, the diffusion solution gives the current density (Q/d)/v, where v = √(1 − exp(−πξ/d)), so dξ = (d/π)·2v dv/(1 − v²). The excess current makes each edge act as an extra width λ = (2 ln 2/π)d. These results are taken as given; log is the natural logarithm.
-/

open Real

namespace EdgeCorrectionToTheAreaRatio

/-- For v > 0 with 1 − v² ≠ 0, the relative excess current density near an edge, 1/v − 1, times the substitution factor 2v/(1 − v²) equals 2/(1 + v). -/
theorem edge_excess_integrand_simplifies (v : ℝ) (hv : 0 < v) (hne : 1 - v ^ 2 ≠ 0) :
    (1 / v - 1) * 2 * v / (1 - v ^ 2) = 2 / (1 + v) := by
  field_simp
  ring

/-- For positive Q, d, jj and bb, the extra width 2λ of the two edges divided by the uncorrected threshold width R₀·bb equals (4 ln 2/π)·Q/(jj·bb), which does not contain the layer thickness d. -/
theorem relative_edge_correction_independent_of_layer_thickness (Q d jj bb : ℝ) (hQ : 0 < Q) (hd : 0 < d) (hjj : 0 < jj) (hbb : 0 < bb) :
    2 * (2 * log 2 / π) * d / (jj / (Q / d) * bb) = 4 * log 2 / π * Q / (jj * bb) := by
  field_simp
  ring

end EdgeCorrectionToTheAreaRatio
